import Mathlib

/-!
# Hard rods on a line: thermodynamic derivatives of the Tonks gas

The Tonks gas consists of classical hard rods of length s on a line, with number density r, packing fraction et = rs and β = 1/(k_BT). The force P on an end wall obeys βP = r/(1−rs); y stands for βP. With u the thermal wavelength, the thermodynamic limit gives the free energy per length, βF/L = r[ln(ru/(1−rs))−1], and the chemical potential, βμ = ln(ru/(1−rs)) + rs/(1−rs).

For rods adsorbed single file in a channel from an ideal gas at pressure p, the isotherm is Kp = w·exp(w), where w = et/(1−et). In the isosteric heat theorem, t is k_BT and u is instead the constant binding energy per molecule; K is exp(u/t)/t times a temperature-independent factor.

These formulas are taken as given; the theorems evaluate their derivatives.
-/

open Real

namespace HardRodsOnALineThermodynamic

/-- The derivative of βP = r/(1−rs) with respect to the density r is 1/(1−rs)². -/
theorem pressure_derivative_wrt_density (s r : ℝ) (hs : 0 < s) (hr : 0 < r) (hne : 1 - r * s ≠ 0) (hne1 : (1 - r * s) ^ 2 ≠ 0) :
    deriv (fun r ↦ r / (1 - r * s)) r = 1 / (1 - r * s) ^ 2 := by
  have hder : HasDerivAt (fun r ↦ r / (1 - r * s)) _ r :=
    (hasDerivAt_id' _).fun_div (((hasDerivAt_id' _).mul_const s).const_sub 1) hne
  rw [hder.deriv]
  ring

/-- The derivative of the free energy per length βF/L with respect to the density r is the chemical potential βμ = ln(ru/(1−rs)) + rs/(1−rs). -/
theorem free_energy_density_derivative_eq_chemical_potential (s u r : ℝ) (hs : 0 < s) (hu : 0 < u) (hr : 0 < r) (hne : 1 - r * s ≠ 0) :
    deriv (fun r ↦ r * (log (r * u / (1 - r * s)) - 1)) r = log (r * u / (1 - r * s)) + r * s / (1 - r * s) := by
  have hder : HasDerivAt (fun r ↦ r * (log (r * u / (1 - r * s)) - 1)) _ r :=
    (hasDerivAt_id' _).fun_mul (((((hasDerivAt_id' _).mul_const u).fun_div (((hasDerivAt_id' _).mul_const s).const_sub 1) hne).log (by positivity)).sub_const 1)
  rw [hder.deriv]
  field_simp
  ring

/-- Written as a function of y = βP, the chemical potential is βμ = ln(yu) + ys. Its derivative with respect to y, evaluated at y = r/(1−rs), is the length per rod 1/r. -/
theorem gibbs_duhem_relation (s u r : ℝ) (hs : 0 < s) (hu : 0 < u) (hr : 0 < r) (hne : 1 - r * s ≠ 0) :
    deriv (fun y ↦ log (y * u) + y * s) (r / (1 - r * s)) = 1 / r := by
  have hder : HasDerivAt (fun y ↦ log (y * u) + y * s) _ (r / (1 - r * s)) :=
    (((hasDerivAt_id' _).mul_const u).log (by positivity)).fun_add ((hasDerivAt_id' _).mul_const s)
  rw [hder.deriv]
  field_simp
  ring

/-- The density r times the derivative of βμ with respect to r equals 1/(1−rs)². -/
theorem density_mul_chemical_potential_derivative (s u r : ℝ) (hs : 0 < s) (hu : 0 < u) (hr : 0 < r) (hne : 1 - r * s ≠ 0)
    (hne1 : (1 - r * s) ^ 2 ≠ 0) :
    r * deriv (fun r ↦ log (r * u / (1 - r * s)) + r * s / (1 - r * s)) r = 1 / (1 - r * s) ^ 2 := by
  have hder : HasDerivAt (fun r ↦ log (r * u / (1 - r * s)) + r * s / (1 - r * s)) _ r :=
    ((((hasDerivAt_id' _).mul_const u).fun_div (((hasDerivAt_id' _).mul_const s).const_sub 1) hne).log (by positivity)).fun_add (((hasDerivAt_id' _).mul_const s).fun_div (((hasDerivAt_id' _).mul_const s).const_sub 1) hne)
  rw [hder.deriv]
  field_simp
  ring

/-- Along the isotherm, ln(Kp) = ln(et/(1−et)) + et/(1−et). The reciprocal of the product of et and the derivative of this expression with respect to et, which is the logarithmic slope ∂ln(et)/∂ln(p), equals (1−et)². -/
theorem isotherm_logarithmic_slope (et : ℝ) (het : 0 < et)
    (hne : et * deriv (fun et ↦ log (et / (1 - et)) + et / (1 - et)) et ≠ 0)
    (hne1 : 1 - et ≠ 0) :
    1 / (et * deriv (fun et ↦ log (et / (1 - et)) + et / (1 - et)) et) = (1 - et) ^ 2 := by
  have hder : HasDerivAt (fun et ↦ log (et / (1 - et)) + et / (1 - et)) _ et :=
    (((hasDerivAt_id' _).fun_div ((hasDerivAt_id' _).const_sub 1) hne1).log (by positivity)).fun_add ((hasDerivAt_id' _).fun_div ((hasDerivAt_id' _).const_sub 1) hne1)
  rw [hder.deriv]
  field_simp
  ring

/-- The isosteric heat, expressed as −t² times the derivative of ln(exp(u/t)/t) with respect to t = k_BT, equals the binding energy u plus the thermal energy t. -/
theorem isosteric_heat_eq_binding_plus_thermal_energy (t u : ℝ) (ht : 0 < t) (hu : 0 < u) :
    (-t ^ 2) * deriv (fun t ↦ log (exp (u / t) / t)) t = u + t := by
  have hder : HasDerivAt (fun t ↦ log (exp (u / t) / t)) _ t :=
    (((hasDerivAt_const _ u).fun_div (hasDerivAt_id' _) (by positivity)).exp.fun_div (hasDerivAt_id' _) (by positivity)).log (by positivity)
  rw [hder.deriv]
  field_simp
  ring

end HardRodsOnALineThermodynamic
